import Mathlib

/-!
# Langmuir adsorption kinetics of one and two species

Molecules adsorb intact from a gas onto identical surface sites, at most one per site. They do not interact, and adsorption and desorption are the only processes. Temperature and partial pressures are constant, and the surface is empty at time t = 0. The coverage of a species is the fraction of sites it occupies.

For species 1 and 2, u1 and u2 are the rates at which an empty site is filled (adsorption constant times partial pressure), and w1 and w2 are the desorption rates per adsorbed molecule. For species 1 alone, one is its coverage at time t. With both species present, the deviations x of the coverages from their stationary values obey dx/dt = −M x. SS is the trace of the 2×2 matrix M, and DD is its determinant.
-/

open Real

namespace LangmuirAdsorptionKineticsOfOneAnd

/-- For a single species, the time derivative of the closed-form coverage equals the rate of adsorption on empty sites minus the rate of desorption. -/
theorem single_species_coverage_satisfies_rate_balance (u1 w1 t one : ℝ) (hu1 : 0 < u1) (hw1 : 0 < w1) (ht : 0 < t)
    (eone : one = u1 / (u1 + w1) * (1 - exp ((-(u1 + w1)) * t))) :
    deriv (fun t ↦ u1 / (u1 + w1) * (1 - exp ((-(u1 + w1)) * t))) t = u1 * (1 - one) - w1 * one := by
  subst eone
  have hder : HasDerivAt (fun t ↦ u1 / (u1 + w1) * (1 - exp ((-(u1 + w1)) * t))) _ t :=
    (((hasDerivAt_id' _).const_mul (-(u1 + w1))).exp.const_sub 1).const_mul (u1 / (u1 + w1))
  rw [hder.deriv]
  field_simp
  ring

/-- When both coverages are replaced by their Taylor expansions to second order in time, with the common factor t cancelled, the ratio of species 1 to species 2 has the time derivative (u1/u2)·(w2 − w1)/2 at t = 0. -/
theorem initial_slope_of_expanded_coverage_ratio (u1 u2 w1 w2 : ℝ) (hu1 : 0 < u1) (hu2 : 0 < u2) (hw1 : 0 < w1) (hw2 : 0 < w2)
    (hne : u2 * (1 - (u1 + u2 + w2) * 0 / 2) ≠ 0) :
    deriv (fun t ↦ u1 * (1 - (u1 + u2 + w1) * t / 2) / (u2 * (1 - (u1 + u2 + w2) * t / 2))) 0 = u1 / u2 * (w2 - w1) / 2 := by
  have hder : HasDerivAt (fun t ↦ u1 * (1 - (u1 + u2 + w1) * t / 2) / (u2 * (1 - (u1 + u2 + w2) * t / 2))) _ 0 :=
    (((((hasDerivAt_id' _).const_mul (u1 + u2 + w1)).div_const 2).const_sub 1).const_mul u1).fun_div (((((hasDerivAt_id' _).const_mul (u1 + u2 + w2)).div_const 2).const_sub 1).const_mul u2) (by positivity)
  rw [hder.deriv]
  field_simp
  ring

/-- The discriminant SS² − 4·DD of the quadratic equation for the two relaxation rates equals (u1 + w1 − u2 − w2)² + 4·u1·u2. -/
theorem two_species_relaxation_discriminant (u1 u2 w1 w2 DD SS : ℝ) (hu1 : 0 < u1) (hu2 : 0 < u2) (hw1 : 0 < w1) (hw2 : 0 < w2)
    (eDD : DD = u1 * w2 + u2 * w1 + w1 * w2) (eSS : SS = u1 + u2 + w1 + w2) :
    SS ^ 2 - 4 * DD = (u1 + w1 - u2 - w2) ^ 2 + 4 * u1 * u2 := by
  subst eSS eDD
  ring

end LangmuirAdsorptionKineticsOfOneAnd
